import Mathlib

/-!
# Interstitial supersaturation pumped by inward donor diffusion

Ionised donors diffuse into a crystal as neutral donor–interstitial pairs in local equilibrium; interstitials are quasi-steady. Their supersaturation s (concentration over equilibrium value) is 1 at the surface. Let p = DᵢCu/G, with surface value ps, and gam = Dᵢnᵢ/G. Here C is donor concentration, u electron density over its intrinsic value nᵢ, Dᵢ intrinsic dopant diffusivity, and G interstitial diffusivity times equilibrium concentration.

Without bulk sinks, s = (1 + ps)/(1 + p), and the effective dopant diffusivity D obeys d ln D/du = −N/[u(1 + u²)(1 + p)], with N = 3·gam·u⁴ − (1 − 2·gam)u² − 3(1 − gam). The factor e1 scales p and ps together.

If sinks lie beyond a sink-free layer of thickness wd holding all dopant, s − 1 decays there over the length lm, and s at the layer's edge is swsym = 1 + ps/(1 + wd/lm).
-/

open Real

namespace InterstitialSupersaturationPumpedByInwardDonor

/-- With p and ps both scaled by e1, the supersaturation (1 + e1·ps)/(1 + e1·p) has derivative ps − p with respect to e1 at e1 = 0. -/
theorem weak_pumping_first_order_coefficient (p ps : ℝ) (hp : 0 < p) (hps : 0 < ps) (hne : 1 + 0 * p ≠ 0) :
    deriv (fun e1 ↦ (1 + e1 * ps) / (1 + e1 * p)) 0 = ps - p := by
  have hder : HasDerivAt (fun e1 ↦ (1 + e1 * ps) / (1 + e1 * p)) _ 0 :=
    (((hasDerivAt_id' _).mul_const ps).const_add 1).fun_div (((hasDerivAt_id' _).mul_const p).const_add 1) (by positivity)
  rw [hder.deriv]
  ring

/-- At p = 0, the undoped limit, the derivative of the supersaturation (1 + ps)/(1 + p) with respect to p is −(1 + ps). -/
theorem supersaturation_slope_in_p_at_zero_doping (ps : ℝ) (hps : 0 < ps) :
    deriv (fun p ↦ (1 + ps) / (1 + p)) 0 = -(1 + ps) := by
  have hder : HasDerivAt (fun p ↦ (1 + ps) / (1 + p)) _ 0 :=
    (hasDerivAt_const _ (1 + ps)).fun_div ((hasDerivAt_id' _).const_add 1) (by positivity)
  rw [hder.deriv]
  ring

/-- At intrinsic electron density, u = 1, the polynomial N in the numerator of d ln D/du equals 8·gam − 4. -/
theorem diffusivity_slope_numerator_at_intrinsic_density (gam : ℝ) (hgam : 0 < gam) :
    3 * gam * 1 ^ 4 - (1 - 2 * gam) * 1 ^ 2 - 3 * (1 - gam) = 8 * gam - 4 := by
  ring

/-- If the supersaturation at the edge of the sink-free layer is swsym = 1 + ps/(1 + wd/lm), its excess swsym − 1 is the fraction lm/(lm + wd) of ps. -/
theorem excess_supersaturation_at_layer_edge (ps wd lm swsym : ℝ) (hps : 0 < ps) (hwd : 0 < wd) (hlm : 0 < lm)
    (eswsym : swsym = 1 + ps / (1 + wd / lm)) :
    swsym - 1 = ps * lm / (lm + wd) := by
  subst eswsym
  field_simp
  ring

/-- The derivative of the edge supersaturation 1 + ps/(1 + wd/lm) with respect to the layer thickness wd is −ps/lm at wd = 0. -/
theorem edge_supersaturation_slope_at_zero_thickness (ps lm : ℝ) (hps : 0 < ps) (hlm : 0 < lm) (hne : 1 + 0 / lm ≠ 0) :
    deriv (fun wd ↦ 1 + ps / (1 + wd / lm)) 0 = (-ps) / lm := by
  have hder : HasDerivAt (fun wd ↦ 1 + ps / (1 + wd / lm)) _ 0 :=
    ((hasDerivAt_const _ ps).fun_div (((hasDerivAt_id' _).div_const lm).const_add 1) (by positivity)).const_add 1
  rw [hder.deriv]
  ring

end InterstitialSupersaturationPumpedByInwardDonor
